import Mathlib

/-!
# Film thickness on a concave spherical mirror above a small source

A small source on the axis of a concave spherical mirror coats the mirror facing it. Emission per solid angle follows the cosine law. Atoms fly straight without collisions, stick where they land and each add the same film volume. The thin film's thickness is measured along the surface normal.

R is the mirror's radius of curvature, H the distance from source to vertex, and a = H − R the height of the centre of curvature above the source (negative if below). At the centre of curvature, th is the angle between the axis and the line to a mirror point; w = 1 − cos th. For that point, zs is the height above the source, d2 the squared distance from the source, ps the projection of the source-to-point vector on the outward sphere normal, and ts the thickness divided by the total emitted film volume (1/(πH²) at the vertex). qw is the thickness divided by the vertex thickness.
-/

open Real

namespace FilmThicknessOnAConcaveSpherical

/-- The film thickness at angle th, divided by the vertex thickness, is a closed expression in R, H and cos th. -/
theorem thickness_ratio_closed_form (R H th a d2 ps zs ts : ℝ) (hR : 0 < R) (hH : 0 < H) (hth : 0 < th)
    (hne : π * d2 ^ 2 ≠ 0) (hne1 : (H ^ 2 - 2 * (H - R) * R * (1 - cos th)) ^ 2 ≠ 0)
    (ea : a = H - R) (ed2 : d2 = a ^ 2 + R ^ 2 + 2 * a * R * cos th)
    (eps : ps = R + a * cos th) (ezs : zs = a + R * cos th)
    (ets : ts = zs * ps / (π * d2 ^ 2)) :
    H ^ 2 * (H - R * (1 - cos th)) * (H - (H - R) * (1 - cos th)) / (H ^ 2 - 2 * (H - R) * R * (1 - cos th)) ^ 2 = π * H ^ 2 * ts := by
  subst ets ezs eps ed2 ea
  field_simp
  ring

/-- The relative thickness loss 1 − qw away from the vertex can be written as a fraction whose numerator contains the factors w and (H − 2R)². -/
theorem relative_thickness_loss_factored (R H w a qw : ℝ) (hR : 0 < R) (hH : 0 < H) (hw : 0 < w)
    (hne : (H ^ 2 - 2 * a * R * w) ^ 2 ≠ 0) (ea : a = H - R)
    (eqw : qw = H ^ 2 * (H - R * w) * (H - a * w) / (H ^ 2 - 2 * a * R * w) ^ 2) :
    1 - qw = w * (H - 2 * R) ^ 2 * (H ^ 2 - a * R * w) / (H ^ 2 - 2 * a * R * w) ^ 2 := by
  subst eqw ea
  grind

/-- When the source is at distance 2R from the vertex, the closed expression for the thickness ratio equals 1, so the film at the mirror point is as thick as at the vertex. -/
theorem thickness_ratio_eq_one_at_twice_radius (R w : ℝ) (hR : 0 < R) (hw : 0 < w)
    (hne : ((2 * R) ^ 2 - 2 * (2 * R - R) * R * w) ^ 2 ≠ 0) :
    (2 * R) ^ 2 * (2 * R - R * w) * (2 * R - (2 * R - R) * w) / ((2 * R) ^ 2 - 2 * (2 * R - R) * R * w) ^ 2 = 1 := by
  grind

end FilmThicknessOnAConcaveSpherical
